import Mathlib

/-!
# Van der Waals attraction of a sphere resting on an asperity

A rigid sphere of radius R in a liquid rests on top of a hemispherical asperity of radius r, which stands on a flat of the same solid. D is the smallest gap between sphere and asperity. Only the non-retarded van der Waals attraction is counted, in the Derjaguin approximation and for D ≪ r ≪ R. The force is then A/(6D²) · [r + R/(1 + r/D)²], where A is the Hamaker constant; the two terms in the bracket come from the asperity and the flat.

The symbol w stands for (2R/D)^(1/3), the value of 1 + r/D at which this force is least. The least force is smaller than the force on a smooth flat at the same gap D by the fraction (w³ − 3w + 2)/w³ of the latter.
-/

open Real

namespace VanDerWaalsAttractionOfA

/-- The derivative of the force bracket r + R/(1 + r/D)² with respect to the asperity radius r, at fixed R and D, is 1 − 2R/(D(1 + r/D)³). -/
theorem deriv_force_bracket_wrt_asperity_radius (R r D : ℝ) (hR : 0 < R) (hr : 0 < r) (hD : 0 < D) :
    deriv (fun r ↦ r + R / (1 + r / D) ^ 2) r = 1 - 2 * R / (D * (1 + r / D) ^ 3) := by
  have hder : HasDerivAt (fun r ↦ r + R / (1 + r / D) ^ 2) _ r :=
    (hasDerivAt_id' _).fun_add ((hasDerivAt_const _ R).fun_div ((((hasDerivAt_id' _).div_const D).const_add 1).fun_pow 2) (by positivity))
  rw [hder.deriv]
  grind

/-- The numerator w³ − 3w + 2 of the fractional force reduction factors as (w − 1)²(w + 2). -/
theorem force_reduction_numerator_factorization (w : ℝ) (hw : 0 < w) :
    w ^ 3 - 3 * w + 2 = (w - 1) ^ 2 * (w + 2) := by
  ring

end VanDerWaalsAttractionOfA
